import Mathlib

/-!
# Equivalent permittivity of a coated sphere

A sphere with a concentric shell sits in a uniform static electric field. The materials are linear and isotropic, and the interfaces carry no free charge. The equivalent permittivity is that of a homogeneous sphere of the same outer radius that disturbs the field outside in the same way. With kc and ks the relative permittivities of core and shell, and v the cube of the core radius over the outer radius, it is taken as ks·(kc + 2ks + 2v(kc − ks)) / (kc + 2ks − v(kc − ks)). For a conducting core (kc → ∞) this becomes ks·(1 + 2v)/(1 − v). The symbol tau is the shell thickness divided by the core radius, so v = 1/(1 + tau)³.
-/

open Real

namespace EquivalentPermittivityOfACoatedSphere

/-- For a conducting core, the ratio of the equivalent permittivity to the shell permittivity equals the core radius over the shell thickness, 1/tau, plus the term tau(2 + tau)/(3 + 3tau + tau²). -/
theorem conducting_core_permittivity_ratio_eq_inv_thickness_add_correction (tau : ℝ) (htau : 0 < tau) (hne : (1 + tau) ^ 3 - 1 ≠ 0) :
    ((1 + tau) ^ 3 + 2) / ((1 + tau) ^ 3 - 1) = 1 / tau + tau * (2 + tau) / (3 + 3 * tau + tau ^ 2) := by
  field_simp
  ring

/-- When the core takes up the whole sphere (v = 1), the formula for the equivalent permittivity gives the permittivity of the core. -/
theorem equivalent_permittivity_eq_core_at_full_core_fraction (kc ks : ℝ) (hkc : 0 < kc) (hks : 0 < ks) (hne : kc + 2 * ks - 1 * (kc - ks) ≠ 0) :
    ks * (kc + 2 * ks + 2 * 1 * (kc - ks)) / (kc + 2 * ks - 1 * (kc - ks)) = kc := by
  grind

end EquivalentPermittivityOfACoatedSphere
